import Mathlib

/-!
# Thermal spin injection from a ferromagnet into a normal metal

A ferromagnet (x < 0) meets a normal metal (x > 0) at a transparent interface. A uniform temperature gradient gT = dT/dx in the ferromagnet drives spin but no net charge current. Each spin channel s has charge current density σₛ((1/e)dμₛ/dx − Sₛ·gT), and the spin accumulation is V = (μ↑ − μ↓)/e.

In the ferromagnet, su and sd are the up and down conductivities, sF their sum, p the conductivity polarization, rs = 1/(sF(1 − p²)) the effective resistivity, Su and Sd the channel Seebeck coefficients, SF their conductivity-weighted mean, and upF and dnF the gradients (1/e)dμ↑/dx and (1/e)dμ↓/dx. G is (Su − Sd)·gT, jj the spin current density j↑ − j↓, and el the length of a finite ferromagnet. sN is the normal metal's conductivity; LF and LN are the spin diffusion lengths of the two metals.
-/

open Real

namespace ThermalSpinInjectionFromAFerromagnet

/-- For opposite channel currents jj/2 and −jj/2 in the ferromagnet, the difference between the up and down values of current density over conductivity is 2·rs·jj. -/
theorem channel_resistivities_combine_to_effective_resistivity (p sF jj rs sd su : ℝ) (hp : 0 < p) (hsF : 0 < sF) (hjj : 0 < jj)
    (hne : sF * (1 - p ^ 2) ≠ 0) (hne1 : 2 * sd ≠ 0) (ers : rs = 1 / (sF * (1 - p ^ 2)))
    (esd : sd = sF * (1 - p) / 2) (esu : su = sF * (1 + p) / 2) :
    jj / (2 * su) + jj / (2 * sd) = 2 * rs * jj := by
  subst esu esd ers
  grind

/-- With the stated electrochemical potential gradients and the exponential spin accumulation of a long ferromagnet, the up and down charge current densities are equal and opposite. -/
theorem channel_currents_cancel_in_long_ferromagnet (x p sF sN LF LN Su Sd gT sd su SF dnF upF : ℝ) (hp : 0 < p) (hsF : 0 < sF)
    (hsN : 0 < sN) (hLF : 0 < LF) (hLN : 0 < LN) (hSu : 0 < Su) (hSd : 0 < Sd) (hgT : 0 < gT)
    (hne : LN / sN + 1 / (sF * (1 - p ^ 2)) * LF ≠ 0) (hne1 : sF * (1 - p ^ 2) ≠ 0)
    (esd : sd = sF * (1 - p) / 2) (esu : su = sF * (1 + p) / 2)
    (eSF : SF = (su * Su + sd * Sd) / sF)
    (ednF : dnF = SF * gT - (1 + p) / 2 * deriv (fun x ↦ (Su - Sd) * gT * LF * (LN / sN) / (LN / sN + 1 / (sF * (1 - p ^ 2)) * LF) * exp (x / LF)) x)
    (eupF : upF = SF * gT + (1 - p) / 2 * deriv (fun x ↦ (Su - Sd) * gT * LF * (LN / sN) / (LN / sN + 1 / (sF * (1 - p ^ 2)) * LF) * exp (x / LF)) x) :
    su * (upF - Su * gT) = (-sd) * (dnF - Sd * gT) := by
  subst eupF ednF eSF esu esd
  have hder : HasDerivAt (fun x ↦ (Su - Sd) * gT * LF * (LN / sN) / (LN / sN + 1 / (sF * (1 - p ^ 2)) * LF) * exp (x / LF)) _ x :=
    ((hasDerivAt_id' _).div_const LF).exp.const_mul ((Su - Sd) * gT * LF * (LN / sN) / (LN / sN + 1 / (sF * (1 - p ^ 2)) * LF))
  rw [hder.deriv]
  field_simp
  ring

/-- For the stated spin accumulation profile in a ferromagnet of length el, the slope dV/dx at the closed end x = −el equals G. -/
theorem accumulation_slope_at_closed_end (p sF sN LF LN Su Sd gT el G : ℝ) (hp : 0 < p) (hsF : 0 < sF) (hsN : 0 < sN)
    (hLF : 0 < LF) (hLN : 0 < LN) (hSu : 0 < Su) (hSd : 0 < Sd) (hgT : 0 < gT) (hel : 0 < el)
    (hne : LN / sN * tanh (el / LF) + 1 / (sF * (1 - p ^ 2)) * LF ≠ 0)
    (hne1 : sF * (1 - p ^ 2) ≠ 0) (eG : G = (Su - Sd) * gT) :
    deriv (fun x ↦ ((Su - Sd) * gT * LF * (LN / sN) * (1 - 1 / cosh (el / LF)) / (LN / sN * tanh (el / LF) + 1 / (sF * (1 - p ^ 2)) * LF) * cosh ((x + el) / LF) + (Su - Sd) * gT * LF * sinh (x / LF)) / cosh (el / LF)) (-el) = G := by
  subst eG
  have hder : HasDerivAt (fun x ↦ ((Su - Sd) * gT * LF * (LN / sN) * (1 - 1 / cosh (el / LF)) / (LN / sN * tanh (el / LF) + 1 / (sF * (1 - p ^ 2)) * LF) * cosh ((x + el) / LF) + (Su - Sd) * gT * LF * sinh (x / LF)) / cosh (el / LF)) _ (-el) :=
    (((((hasDerivAt_id' _).add_const el).div_const LF).cosh.const_mul ((Su - Sd) * gT * LF * (LN / sN) * (1 - 1 / cosh (el / LF)) / (LN / sN * tanh (el / LF) + 1 / (sF * (1 - p ^ 2)) * LF))).fun_add (((hasDerivAt_id' _).div_const LF).sinh.const_mul ((Su - Sd) * gT * LF))).div_const (cosh (el / LF))
  rw [hder.deriv]
  simp only [Real.sinh_eq, Real.cosh_eq, Real.tanh_eq_sinh_div_cosh]
  field_simp
  ring

/-- For the channel currents σₛ(SF − Sₛ)·gT deep in a long ferromagnet, the summed Peltier heat current density divided by temperature is −(Su − Sd)²·gT/(4·rs). -/
theorem bulk_peltier_heat_current_over_temperature (p sF Su Sd gT sd su SF rs : ℝ) (hp : 0 < p) (hsF : 0 < sF) (hSu : 0 < Su) (hSd : 0 < Sd)
    (hgT : 0 < gT) (hne : sF * (1 - p ^ 2) ≠ 0) (hne1 : 4 * rs ≠ 0)
    (esd : sd = sF * (1 - p) / 2) (esu : su = sF * (1 + p) / 2)
    (eSF : SF = (su * Su + sd * Sd) / sF) (ers : rs = 1 / (sF * (1 - p ^ 2))) :
    su * (SF - Su) * gT * Su + sd * (SF - Sd) * gT * Sd = (-(Su - Sd) ^ 2) * gT / (4 * rs) := by
  subst ers eSF esu esd
  field_simp
  ring

end ThermalSpinInjectionFromAFerromagnet
